import Mathlib

/-!
# Boundary values of the adatom density on a nanowire sidewall

An indium phosphide nanowire of length l grows in a gas containing HCl. The height z runs from the base at 0 to the tip at l. Indium arrives on the sidewall with flux j per sidewall area. The adatoms diffuse with coefficient Dc and are lost, by desorption and removal by HCl, at the rate g per adatom, so √(g/Dc) is the inverse diffusion length. The quantities l, j, g and Dc are positive.

The model takes the areal adatom density n(z) as steady, with the balance Dc·n″ − g·n + j = 0. No adatoms cross the base, and the tip is a perfect sink. The theorems check these two boundary conditions for the profile

n(z) = (j/g)·[1 − cosh(z·√(g/Dc)) / cosh(l·√(g/Dc))].
-/

open Real

namespace BoundaryValuesOfTheAdatomDensity

/-- The derivative of the adatom density profile with respect to the height z is zero at the base of the wire, z = 0. -/
theorem adatom_density_gradient_vanishes_at_base (l j g Dc : ℝ) (hl : 0 < l) (hj : 0 < j) (hg : 0 < g) (hDc : 0 < Dc) :
    deriv (fun z ↦ j / g * (1 - cosh (z * √(g / Dc)) / cosh (l * √(g / Dc)))) 0 = 0 := by
  have hder : HasDerivAt (fun z ↦ j / g * (1 - cosh (z * √(g / Dc)) / cosh (l * √(g / Dc)))) _ 0 :=
    ((((hasDerivAt_id' _).mul_const (√(g / Dc))).cosh.div_const (cosh (l * √(g / Dc)))).const_sub 1).const_mul (j / g)
  rw [hder.deriv]
  norm_num

/-- The adatom density profile is zero at the tip of the wire, z = l. -/
theorem adatom_density_vanishes_at_tip (l j g Dc : ℝ) (hl : 0 < l) (hj : 0 < j) (hg : 0 < g) (hDc : 0 < Dc) :
    j / g * (1 - cosh (l * √(g / Dc)) / cosh (l * √(g / Dc))) = 0 := by
  field_simp
  ring

end BoundaryValuesOfTheAdatomDensity
